import Mathlib

/-!
# Interface defects under a scanned ion beam: decay between passes and growth per period

A Xe beam is scanned over silicon with an amorphous layer on a crystalline substrate, passing a given spot once per period T. In the model, each pass instantly raises the areal density n of growth-mediating defects at the interface by D. Between passes the defects annihilate in pairs, dn/dt = −Kn², with annihilation coefficient K. The crystal grows at speed bn; K, D, T and b are constant.

In the theorems, t is the time since a pass and w is the density just after that pass. The symbols p and q are the densities just before a pass in two different histories. The variable y stands for √(KDT)/2. In the periodic steady state, the growth per period divided by that under a steady beam of the same mean generation rate D/T is arsinh(y)/y.
-/

open Real

namespace InterfaceDefectsUnderAScannedIon

/-- For positive K, w and t, the defect density n(t) = w/(1 + Kwt) satisfies the pair-annihilation law dn/dt = −Kn². -/
theorem decay_profile_satisfies_pair_annihilation_law (K t w : ℝ) (hK : 0 < K) (ht : 0 < t) (hw : 0 < w) :
    deriv (fun t ↦ w / (1 + K * w * t)) t = (-K) * (w / (1 + K * w * t)) ^ 2 := by
  have hder : HasDerivAt (fun t ↦ w / (1 + K * w * t)) _ t :=
    (hasDerivAt_const _ w).fun_div (((hasDerivAt_id' _).const_mul (K * w)).const_add 1) (by positivity)
  rw [hder.deriv]
  field_simp
  ring

/-- For positive K, D, T, p and q, one pass followed by decay over the period T takes the density p to (p + D)/(1 + KT(p + D)), and likewise q. The two resulting densities differ by (p − q)/[(1 + KT(p + D))(1 + KT(q + D))]. -/
theorem density_difference_after_one_period (K D T p q : ℝ) (hK : 0 < K) (hD : 0 < D) (hT : 0 < T) (hp : 0 < p) (hq : 0 < q) :
    (p + D) / (1 + K * T * (p + D)) - (q + D) / (1 + K * T * (q + D)) = (p - q) / ((1 + K * T * (p + D)) * (1 + K * T * (q + D))) := by
  field_simp
  ring

/-- For y > 0, the derivative with respect to y of arsinh y, the numerator of the scanned-to-steady growth ratio, is 1/√(1 + y²). -/
theorem derivative_of_arsinh (y : ℝ) (hy : 0 < y) :
    deriv (fun y ↦ arsinh y) y = 1 / √(1 + y ^ 2) := by
  have hder : HasDerivAt (fun y ↦ arsinh y) _ y :=
    (hasDerivAt_id' _).arsinh
  rw [hder.deriv]
  ring

end InterfaceDefectsUnderAScannedIon
